import Mathlib

/-!
# Ground-plane doping from threshold shifts in a silicon-on-insulator transistor

An n-channel transistor has an undoped silicon film on a buried oxide, above a uniform p-type ground plane of doping N in the depletion approximation. Film and oxides are charge-free, and the front surface potential at threshold is fixed. Minus the substrate bias is then quadratic in the threshold voltage.

u0, u1, u2 are threshold voltages read at successive substrate biases, each lower by st. The parabola through them has leading coefficient bs and slope g1 at u1; w1 = 1/((u1 − u0)(u1 − u2)) is the interpolation weight of u1.

The depletion window runs from zero displacement to the onset of inversion in the ground plane, at band bending 2·vt·lg. Here vt = k_BT/q, lg = ln(N/n_i) with n_i the intrinsic density, and kk = 2(1/C_si + 1/C_box)√(q·ε_si·n_i), with C_si and C_box the film and buried-oxide capacitances per area and ε_si the silicon permittivity.
-/

open Real

namespace GroundPlaneDopingFromThresholdShifts

/-- The derivative of the parabola's leading coefficient with respect to the middle threshold voltage, at fixed biases and outer readings, is minus the interpolation weight of that reading times the parabola's slope there. -/
theorem deriv_leading_coeff_wrt_middle_threshold (u0 u1 u2 st bs g1 w1 : ℝ) (hu0 : 0 < u0) (hu1 : 0 < u1) (hu2 : 0 < u2) (hst : 0 < st)
    (hne : u2 - u0 ≠ 0) (hne1 : u2 - u1 ≠ 0) (hne2 : u1 - u0 ≠ 0)
    (hne3 : (u1 - u0) * (u1 - u2) ≠ 0)
    (ebs : bs = st * (1 / (u2 - u1) - 1 / (u1 - u0)) / (u2 - u0))
    (eg1 : g1 = st / (u1 - u0) + bs * (u1 - u0)) (ew1 : w1 = 1 / ((u1 - u0) * (u1 - u2))) :
    deriv (fun u1 ↦ st * (1 / (u2 - u1) - 1 / (u1 - u0)) / (u2 - u0)) u1 = (-w1) * g1 := by
  subst ew1 eg1 ebs
  have hder : HasDerivAt (fun u1 ↦ st * (1 / (u2 - u1) - 1 / (u1 - u0)) / (u2 - u0)) _ u1 :=
    ((((hasDerivAt_const _ 1).fun_div ((hasDerivAt_id' _).const_sub u2) hne1).fun_sub ((hasDerivAt_const _ 1).fun_div ((hasDerivAt_id' _).sub_const u0) hne2)).const_mul st).div_const (u2 - u0)
  rw [hder.deriv]
  grind

/-- The derivative of the window's width in substrate bias with respect to lg = ln(N/n_i) is 2·vt plus half the voltage across film and buried oxide at the onset of inversion times (1 + 1/lg). -/
theorem deriv_depletion_window_width_wrt_log_doping (kk lg vt : ℝ) (hkk : 0 < kk) (hlg : 0 < lg) (hvt : 0 < vt) :
    deriv (fun lg ↦ 2 * vt * lg + kk * √(exp lg * vt * lg)) lg = 2 * vt + kk * √(exp lg * vt * lg) / 2 * (1 + 1 / lg) := by
  have hder : HasDerivAt (fun lg ↦ 2 * vt * lg + kk * √(exp lg * vt * lg)) _ lg :=
    ((hasDerivAt_id' _).const_mul (2 * vt)).fun_add (((((hasDerivAt_id' _).exp.mul_const vt).fun_mul (hasDerivAt_id' _)).sqrt (by positivity)).const_mul kk)
  rw [hder.deriv]
  grind

end GroundPlaneDopingFromThresholdShifts
